import Mathlib

/-!
# Field of a valence electron at the ionic core and energy of the induced core dipole

One valence electron of charge −1 moves outside a spherical closed-shell core whose nucleus is fixed at the origin. Hartree atomic units are used. The core responds linearly and isotropically to the electric field at the origin, and multipoles beyond the dipole are omitted.

In the first theorem, r > 0 is the electron's distance from the nucleus, and s is the coordinate along the axis from the nucleus towards the electron. The electron's point-charge potential at s < r, without any cutoff, is −1/(r − s).

In the second theorem, al > 0 is the static dipole polarisability α of the core, and ef > 0 is the magnitude E of the field acting on it. A core dipole μ along the field has energy μ²/(2α) − μE, and the induced dipole is μ = αE, written al * ef.
-/

open Real

namespace FieldOfAValenceElectronAt

/-- Minus the derivative of the electron's potential −1/(r − s) with respect to s, at s = 0, equals 1/r². This is the electron's field at the nucleus, taken along the direction towards the electron. -/
theorem electron_field_at_nucleus_eq_inverse_square (r : ℝ) (hr : 0 < r) (hne : r - 0 ≠ 0) :
    -deriv (fun s ↦ (-1) / (r - s)) 0 = 1 / r ^ 2 := by
  have hder : HasDerivAt (fun s ↦ (-1) / (r - s)) _ 0 :=
    (hasDerivAt_const _ (-1)).fun_div ((hasDerivAt_id' _).const_sub r) (by positivity)
  rw [hder.deriv]
  ring

/-- At the induced dipole μ = αE, the core energy μ²/(2α) − μE equals −αE²/2. -/
theorem core_energy_at_induced_dipole (al ef : ℝ) (hal : 0 < al) (hef : 0 < ef) :
    (al * ef) ^ 2 / (2 * al) - al * ef * ef = (-al) * ef ^ 2 / 2 := by
  field_simp
  ring

end FieldOfAValenceElectronAt
